import Mathlib

/-!
# Transistor scaling between square law and velocity saturation

From an older to a newer transistor generation, all lengths are divided by k and all voltages multiplied by a/k, so fields grow by a. Mobility and permittivities stay fixed. Carrier speed is μE/(1 + E/ec) up to the field ec and constant above. Stage delay is proportional to capacitance times voltage over saturation current.

The older device has gate overdrive U (gate voltage minus threshold voltage), channel length L, width Wd and oxide thickness tox. cur and cur2 are the older and newer saturation currents, each divided by mobility and oxide permittivity. w0, w and wf all denote the older device's saturation fraction U/(U + ec·L), its share of the fully velocity-saturated current.

s is the older stage area over the newer; v, t and pf are the newer supply voltage, stage delay and power density over the older. tf is the delay ratio as a function of a.
-/

open Real

namespace TransistorScalingBetweenSquareLawAnd

/-- The capacitance ratio 1/k times the voltage ratio a/k, divided by the ratio of the saturation currents, equals (1 + (a − 1)·w0)/(a·k). This is the ratio of the newer stage delay to the older. -/
theorem delay_ratio_from_saturation_currents (k a U ec L Wd tox cur cur2 w0 : ℝ) (hk : 0 < k) (ha : 0 < a) (hU : 0 < U) (hec : 0 < ec)
    (hL : 0 < L) (hWd : 0 < Wd) (htox : 0 < tox)
    (ecur : cur = Wd / tox * ec * U ^ 2 / (2 * (U + ec * L)))
    (ecur2 : cur2 = Wd / k / (tox / k) * ec * (U * a / k) ^ 2 / (2 * (U * a / k + ec * (L / k))))
    (ew0 : w0 = U / (U + ec * L)) :
    1 / k * (a / k) / (cur2 / cur) = (1 + (a - 1) * w0) / (a * k) := by
  subst ew0 ecur2 ecur
  field_simp
  ring

/-- At fixed area and voltage ratios, the derivative of the older device's saturation fraction with respect to ln t is t·s·v/(v√s − 1). -/
theorem saturation_fraction_sensitivity_to_delay_ratio (s v t : ℝ) (hs : 0 < s) (hv : 0 < v) (ht : 0 < t) (hne : v * √s - 1 ≠ 0) :
    t * deriv (fun t ↦ (t * s * v - 1) / (v * √s - 1)) t = t * s * v / (v * √s - 1) := by
  have hder : HasDerivAt (fun t ↦ (t * s * v - 1) / (v * √s - 1)) _ t :=
    ((((hasDerivAt_id' _).mul_const s).mul_const v).sub_const 1).div_const (v * √s - 1)
  rw [hder.deriv]
  ring

/-- At fixed area and delay ratios, the derivative of the older device's saturation fraction wf with respect to ln v is (1 − wf)/(v√s − 1). -/
theorem saturation_fraction_sensitivity_to_voltage_ratio (s v t wf : ℝ) (hs : 0 < s) (hv : 0 < v) (ht : 0 < t) (hne : v * √s - 1 ≠ 0)
    (ewf : wf = (t * s * v - 1) / (v * √s - 1)) :
    v * deriv (fun v ↦ (t * s * v - 1) / (v * √s - 1)) v = (1 - wf) / (v * √s - 1) := by
  subst ewf
  have hder : HasDerivAt (fun v ↦ (t * s * v - 1) / (v * √s - 1)) _ v :=
    (((hasDerivAt_id' _).const_mul (t * s)).sub_const 1).fun_div (((hasDerivAt_id' _).mul_const (√s)).sub_const 1) hne
  rw [hder.deriv]
  field_simp
  ring

/-- The ratio U/(ec·L), written as w/(1 − w), has the derivative 1/(1 − w)² with respect to the saturation fraction w. -/
theorem deriv_overdrive_ratio_wrt_saturation_fraction (w : ℝ) (hw : 0 < w) (hne : 1 - w ≠ 0) (hne1 : (1 - w) ^ 2 ≠ 0) :
    deriv (fun w ↦ w / (1 - w)) w = 1 / (1 - w) ^ 2 := by
  have hder : HasDerivAt (fun w ↦ w / (1 - w)) _ w :=
    (hasDerivAt_id' _).fun_div ((hasDerivAt_id' _).const_sub 1) hne
  rw [hder.deriv]
  ring

/-- At fixed k and w, the derivative of ln tf with respect to ln a is −(1 − θ₂), where θ₂ = a·w/(1 − w + a·w) is the newer device's saturation fraction. -/
theorem delay_ratio_local_exponent_in_field_factor (k a w tf : ℝ) (hk : 0 < k) (ha : 0 < a) (hw : 0 < w) (hne : tf ≠ 0)
    (hne1 : 1 - w + a * w ≠ 0) (etf : tf = (1 - w + a * w) / (a * k)) :
    a * deriv (fun a ↦ (1 - w + a * w) / (a * k)) a / tf = -(1 - a * w / (1 - w + a * w)) := by
  subst etf
  have hder : HasDerivAt (fun a ↦ (1 - w + a * w) / (a * k)) _ a :=
    (((hasDerivAt_id' _).mul_const w).const_add (1 - w)).fun_div ((hasDerivAt_id' _).mul_const k) (by positivity)
  rw [hder.deriv]
  field_simp
  ring

/-- At fixed w, the derivative of ln pf with respect to ln a is 3 − θ₂, where θ₂ = a·w/(1 − w + a·w) is the newer device's saturation fraction. -/
theorem power_density_ratio_local_exponent_in_field_factor (a w pf : ℝ) (ha : 0 < a) (hw : 0 < w) (hne : 1 - w + a * w ≠ 0) (hne1 : pf ≠ 0)
    (epf : pf = a ^ 3 / (1 - w + a * w)) :
    a * deriv (fun a ↦ a ^ 3 / (1 - w + a * w)) a / pf = 3 - a * w / (1 - w + a * w) := by
  subst epf
  have hder : HasDerivAt (fun a ↦ a ^ 3 / (1 - w + a * w)) _ a :=
    ((hasDerivAt_id' _).fun_pow 3).fun_div (((hasDerivAt_id' _).mul_const w).const_add (1 - w)) hne
  rw [hder.deriv]
  field_simp
  ring

end TransistorScalingBetweenSquareLawAnd
